import Mathlib

/-!
# Hindered methyl rotor: splitting of the kinetic energy and a completed square for the quantum partition function

A rigid methyl top and a rigid planar frame turn about a common axis. J1 and J2 are the moments of inertia of top and frame about this axis, and w1 and w2 are their angular velocities. The torsional angle φ of the top relative to the frame has the potential U = (V/2)(1 − cos nφ), with barrier V. The symbol nn is the number n of minima, six for a molecule of the toluene type.

The free internal rotor has levels Bm², with rotational constant B and integer quantum number m, written mm. The potential couples m to m ± n. At second order in V, the quantum partition function contains the factor exp(−(B/kT)[(1 − s)m² + s(m + n)²]), where s is the integration variable of the Dyson expansion, running from 0 to 1. In the theorems all symbols are real numbers.
-/

open Real

namespace HinderedMethylRotorSplittingOfThe

/-- For positive moments of inertia, the kinetic energy of top and frame equals the overall rotation term L²/(2(J1 + J2)), with total angular momentum L = J1·w1 + J2·w2, plus the torsional term I(w1 − w2)²/2, with reduced moment of inertia I = J1·J2/(J1 + J2). -/
theorem kinetic_energy_splits_into_overall_rotation_and_torsion (J1 J2 w1 w2 : ℝ) (hJ1 : 0 < J1) (hJ2 : 0 < J2) :
    J1 * w1 ^ 2 / 2 + J2 * w2 ^ 2 / 2 = (J1 * w1 + J2 * w2) ^ 2 / (2 * (J1 + J2)) + J1 * J2 / (J1 + J2) * (w1 - w2) ^ 2 / 2 := by
  field_simp
  ring

/-- For positive n and s, the weighted sum (1 − s)m² + s(m + n)² in the exponent of the second-order term equals the shifted square (m + sn)² plus n²s(1 − s), which does not depend on m. -/
theorem second_order_exponent_completed_square (nn mm s : ℝ) (hnn : 0 < nn) (hs : 0 < s) :
    (1 - s) * mm ^ 2 + s * (mm + nn) ^ 2 = (mm + s * nn) ^ 2 + nn ^ 2 * s * (1 - s) := by
  ring

end HinderedMethylRotorSplittingOfThe
